import Mathlib

/-!
# Rolling-shutter skew and stretch of a moving image

An image sensor with a rolling shutter samples its rows one after another, while the optical image of an object moves across it at constant velocity without rotating or changing shape. Lengths are counted in pixel pitches, and the pixels are square. Row y is sampled at the single instant y·tau, where tau is the row time. An image point has the coordinates X along the rows and Y across them, in the direction of the scan, at time zero. The velocity components of the image are vx along the rows and vy along the scan, in pixel pitches per unit time; here both are positive. The time at which the point is recorded is tc = Y·tau/(1 − vy·tau). The point is then recorded in column X + vx·tc and row Y + vy·tc.
-/

open Real

namespace RollingShutterSkewAndStretchOf

/-- At the time tc = Y·tau/(1 − vy·tau), the moving image point lies in the row that is sampled at that instant. -/
theorem point_lies_in_sampled_row_at_recording_time (Y vy tau tc : ℝ) (hY : 0 < Y) (hvy : 0 < vy) (htau : 0 < tau) (hne : 1 - vy * tau ≠ 0)
    (etc : tc = Y * tau / (1 - vy * tau)) :
    Y + vy * tc = tc / tau := by
  subst etc
  field_simp
  ring

/-- The recorded image of a vertical edge (fixed X) has the slope vx·tau, as the change of column per change of row. -/
theorem recorded_vertical_edge_slope_eq_vx_mul_row_time (X Y vx vy tau : ℝ) (hX : 0 < X) (hY : 0 < Y) (hvx : 0 < vx) (hvy : 0 < vy)
    (htau : 0 < tau) (hne : deriv (fun Y ↦ Y + vy * (Y * tau / (1 - vy * tau))) Y ≠ 0)
    (hne1 : 1 - vy * tau ≠ 0) :
    deriv (fun Y ↦ X + vx * (Y * tau / (1 - vy * tau))) Y / deriv (fun Y ↦ Y + vy * (Y * tau / (1 - vy * tau))) Y = vx * tau := by
  have hder1 : HasDerivAt (fun Y ↦ X + vx * (Y * tau / (1 - vy * tau))) _ Y :=
    ((((hasDerivAt_id' _).mul_const tau).div_const (1 - vy * tau)).const_mul vx).const_add X
  have hder2 : HasDerivAt (fun Y ↦ Y + vy * (Y * tau / (1 - vy * tau))) _ Y :=
    (hasDerivAt_id' _).fun_add ((((hasDerivAt_id' _).mul_const tau).div_const (1 - vy * tau)).const_mul vy)
  rw [hder1.deriv, hder2.deriv]
  grind

/-- The derivative of the recorded row with respect to the coordinate Y at time zero is the stretch factor 1/(1 − vy·tau). -/
theorem deriv_recorded_row_eq_stretch_factor (Y vy tau : ℝ) (hY : 0 < Y) (hvy : 0 < vy) (htau : 0 < tau) (hne : 1 - vy * tau ≠ 0) :
    deriv (fun Y ↦ Y + vy * (Y * tau / (1 - vy * tau))) Y = 1 / (1 - vy * tau) := by
  have hder : HasDerivAt (fun Y ↦ Y + vy * (Y * tau / (1 - vy * tau))) _ Y :=
    (hasDerivAt_id' _).fun_add ((((hasDerivAt_id' _).mul_const tau).div_const (1 - vy * tau)).const_mul vy)
  rw [hder.deriv]
  field_simp
  ring

end RollingShutterSkewAndStretchOf
